import Mathlib

/-!
# Second depth moment of an implanted ion slowed by electrons alone

An ion of energy E, launched with direction cosine η in an infinite amorphous target, stops at depth z. Its depth moments are ⟨zⁿ⟩ = Σₗ (2l+1) aₗⁿ Dⁿ Pₗ(η), with Legendre polynomials Pₗ and a length D proportional to √E. The electronic stopping power is kE/D, where k is a positive dimensionless constant. The coefficients (n is an index on a and λ) are taken to obey the hierarchy

aₗⁿ = n[l aₗ₋₁ⁿ⁻¹ + (l+1) aₗ₊₁ⁿ⁻¹] / ((2l+1) λₗⁿ),

with a₀⁰ = 1 and all other aₗ⁰ = 0. With nuclear collisions removed, λₗⁿ = nk/2, and every path is straight with length L = 2D/k. In the theorems, 2/k is L/D and 1/(3(k/2)) is a₁¹. They simplify the two second-order coefficients, for comparison with the straight-path value ⟨z²⟩ = L²η² = L²[1/3 + (2/3)P₂(η)].
-/

open Real

namespace SecondDepthMomentOfAnImplanted

/-- Without nuclear collisions, the hierarchy's expression a₀² = 2a₁¹/k for the l = 0 coefficient of the second depth moment equals (L/D)²/3, where L/D = 2/k. -/
theorem collisionless_second_moment_l0_coefficient (k : ℝ) (hk : 0 < k) :
    2 * (1 / (3 * (k / 2))) / k = (2 / k) ^ 2 / 3 := by
  ring

/-- Without nuclear collisions, the hierarchy's expression a₂² = 4a₁¹/(5k) for the l = 2 coefficient of the second depth moment equals 2(L/D)²/15, where L/D = 2/k. -/
theorem collisionless_second_moment_l2_coefficient (k : ℝ) (hk : 0 < k) :
    4 * (1 / (3 * (k / 2))) / (5 * k) = 2 * (2 / k) ^ 2 / 15 := by
  ring

end SecondDepthMomentOfAnImplanted
